import Mathlib

/-!
# Threshold stress for extruding a tin whisker

A rigid cylindrical tin whisker of radius a, emerged height L and fixed embedded depth d grows steadily as incompressible tin is added at its root. Temperature is constant; weight, inertia and elastic energy are neglected. The surface energy per area is g, and the sidewall resists sliding with constant shear traction t. Balancing work against new surface energy and sliding dissipation gives the threshold root stress 2(g + t·d)/a, or (perimeter/area)·(g + t·d) for a prism, such as a square one of side w. Stresses are compressions above ambient pressure; s0 is the stress of the tin feeding the root.

In a variant, the sidewall resistance is t + m·p, where m is a positive constant and p is the axial compression at depth s below the surface. Force balance then requires dp/ds = 2(t + m·p)/a, starting from 2g/a at the surface.
-/

open Real

namespace ThresholdStressForExtrudingATin

/-- The surface energy g(2πaL + πa²) of a flat-capped whisker has derivative 2πa·g with respect to the emerged height L, independent of L. -/
theorem surface_energy_per_unit_height (a g L : ℝ) (ha : 0 < a) (hg : 0 < g) (hL : 0 < L) :
    deriv (fun L ↦ g * (2 * π * a * L + π * a ^ 2)) L = 2 * π * a * g := by
  have hder : HasDerivAt (fun L ↦ g * (2 * π * a * L + π * a ^ 2)) _ L :=
    (((hasDerivAt_id' _).const_mul (2 * π * a)).add_const (π * a ^ 2)).const_mul g
  rw [hder.deriv]
  ring

/-- At the radius a = 2(g + t·d)/s0, the threshold stress 2g/a + 2t·d/a equals the feed stress s0. -/
theorem threshold_equals_feed_stress_at_minimum_radius (d g t s0 : ℝ) (hd : 0 < d) (hg : 0 < g) (ht : 0 < t) (hs0 : 0 < s0) :
    2 * g / (2 * (g + t * d) / s0) + 2 * t * d / (2 * (g + t * d) / s0) = s0 := by
  field_simp

/-- Substituting d = (a·s0/2 − g)/t for the embedded depth makes the threshold expression 2g/a + 2t·d/a equal to the feed stress s0. -/
theorem threshold_equals_feed_stress_at_maximum_depth (a g t s0 : ℝ) (ha : 0 < a) (hg : 0 < g) (ht : 0 < t) (hs0 : 0 < s0) :
    2 * g / a + 2 * t * ((a * s0 / 2 - g) / t) / a = s0 := by
  field_simp
  ring

/-- The embedded depth d times the derivative of the logarithm of the threshold stress with respect to d equals t·d/(g + t·d), the sidewall's share of the threshold. -/
theorem relative_sensitivity_of_threshold_to_depth (a d g t : ℝ) (ha : 0 < a) (hd : 0 < d) (hg : 0 < g) (ht : 0 < t) :
    d * deriv (fun d ↦ log (2 * (g + t * d) / a)) d = t * d / (g + t * d) := by
  have hder : HasDerivAt (fun d ↦ log (2 * (g + t * d) / a)) _ d :=
    (((((hasDerivAt_id' _).const_mul t).const_add g).const_mul 2).div_const a).log (by positivity)
  rw [hder.deriv]
  field_simp

/-- The perimeter-to-area ratio of a square of side w is 2/√π times that of the circle of equal area, whose radius is w/√π. -/
theorem square_to_circle_ratio_of_perimeter_per_area (w : ℝ) (hw : 0 < w) :
    4 * w / w ^ 2 / (2 * π * (w / √π) / w ^ 2) = 2 / √π := by
  field_simp
  rw [Real.sq_sqrt (by positivity)]
  ring

/-- For a cylinder widened at fixed height L, the derivative of the side surface energy g·2πaL with respect to the radius a, divided by that of the volume πa²L, equals g/a. -/
theorem surface_energy_per_volume_for_widening (a g L : ℝ) (ha : 0 < a) (hg : 0 < g) (hL : 0 < L)
    (hne : deriv (fun a ↦ π * a ^ 2 * L) a ≠ 0) :
    deriv (fun a ↦ g * 2 * π * a * L) a / deriv (fun a ↦ π * a ^ 2 * L) a = g / a := by
  have hder1 : HasDerivAt (fun a ↦ g * 2 * π * a * L) _ a :=
    ((hasDerivAt_id' _).const_mul (g * 2 * π)).mul_const L
  have hder2 : HasDerivAt (fun a ↦ π * a ^ 2 * L) _ a :=
    (((hasDerivAt_id' _).fun_pow 2).const_mul π).mul_const L
  rw [hder1.deriv, hder2.deriv]
  field_simp
  ring

/-- The compression profile p = (2g/a + t/m)·exp(2m·s/a) − t/m satisfies dp/ds = 2(t + m·p)/a, the force balance for pressure-dependent sidewall resistance. -/
theorem exponential_profile_satisfies_force_balance (a g t s m p : ℝ) (ha : 0 < a) (hg : 0 < g) (ht : 0 < t) (hs : 0 < s) (hm : 0 < m)
    (ep : p = (2 * g / a + t / m) * exp (2 * m * s / a) - t / m) :
    deriv (fun s ↦ (2 * g / a + t / m) * exp (2 * m * s / a) - t / m) s = 2 * (t + m * p) / a := by
  subst ep
  have hder : HasDerivAt (fun s ↦ (2 * g / a + t / m) * exp (2 * m * s / a) - t / m) _ s :=
    ((((hasDerivAt_id' _).const_mul (2 * m)).div_const a).exp.const_mul (2 * g / a + t / m)).sub_const (t / m)
  rw [hder.deriv]
  field_simp
  ring

/-- At the surface, s = 0, the compression profile (2g/a + t/m)·exp(2m·s/a) − t/m takes the value 2g/a. -/
theorem exponential_profile_value_at_surface (a g t m : ℝ) (ha : 0 < a) (hg : 0 < g) (ht : 0 < t) (hm : 0 < m) :
    (2 * g / a + t / m) * exp (2 * m * 0 / a) - t / m = 2 * g / a := by
  norm_num

end ThresholdStressForExtrudingATin
